import Mathlib

/-!
# Exchanged pinning limits in the band offset of SiO₂ on β-Ga₂O₃

At the interface of the semiconductor β-Ga₂O₃ (a) and the dielectric SiO₂ (b), xa and xb are the electron affinities, ya and yb the depths of the charge neutrality levels, each measured down from the solid's own vacuum level. Electrons pass from b to a in proportion to the mismatch of the neutrality levels, with constant coefficient D per area and energy. The resulting dipole shifts the levels of b by −kk times the remaining mismatch, where kk = e²Dδ/(ε_r ε₀), δ is the distance between the two charge sheets and ε_r the relative permittivity between them. The fraction of the initial mismatch that survives is s = 1/(1 + kk). Thus s = 1 means aligned vacuum levels and s = 0 aligned neutrality levels. A faulty formula for the conduction-band step, xa − xb − s(ya − yb), exchanges these two limits.
-/

open Real

namespace ExchangedPinningLimitsInTheBand

/-- For the faulty formula, the ratio of the dipole shift it requires to the shift supplied by the mismatch it leaves is 1/kk². -/
theorem required_to_supplied_dipole_shift_ratio (kk : ℝ) (hkk : 0 < kk) (hne : kk * (1 - 1 / (1 + kk)) ≠ 0) :
    1 / (1 + kk) / (kk * (1 - 1 / (1 + kk))) = 1 / kk ^ 2 := by
  grind

/-- The conduction-band step of the faulty formula minus that of the correct one is (1 − 2s)(ya − yb). -/
theorem conduction_step_error_of_exchanged_limits (xa xb ya yb s : ℝ) (hs : 0 < s) :
    xa - xb - s * (ya - yb) - (xa - ya - (xb - yb) + s * (ya - yb)) = (1 - 2 * s) * (ya - yb) := by
  ring

end ExchangedPinningLimitsInTheBand
